import Mathlib

/-!
# Square laws at the two ends of the current–voltage curve of a dielectric with traps

Electrons are injected into a dielectric film of thickness L and permittivity es, with a uniform trap density Nₜ. The premises are steady drift with constant mobility ms, balanced capture and emission, and zero field at the cathode. q is the elementary charge, n1s the free-electron density at which half the traps are filled, and b = 1 + Nₜ/n1s. The parameter s is n1s divided by the free-electron density at the anode. J1 = q²·ms·n1s²·L/es is a current-density scale, and VTs = q·(b − 1)·n1s·L²/(2·es) is the trap-filled-limit voltage.

The leading-order forms at the ends of the current–voltage curve are taken as given. At small current (s → ∞), the voltage across the film is Vlow = 8b·VTs/(3(b − 1)s) and the current density is 2b·J1/s². At large current (s → 0), they are Vhigh = 8·VTs/(3(b − 1)s) and 2·J1/s².
-/

open Real

namespace SquareLawsAtTheTwoEnds

/-- For b ≠ 1, the small-current form 2b·J1/s² of the current density equals 9·es·ms·Vlow²/(8b·L³), the Mott–Gurney expression at the voltage Vlow divided by b. -/
theorem small_current_forms_obey_square_law_reduced_by_b (L s b q es ms n1s J1 VTs Vlow : ℝ) (hL : 0 < L) (hs : 0 < s) (hb : 0 < b) (hq : 0 < q)
    (hes : 0 < es) (hms : 0 < ms) (hn1s : 0 < n1s) (hne : 3 * (b - 1) * s ≠ 0)
    (eJ1 : J1 = q ^ 2 * ms * n1s ^ 2 * L / es)
    (eVTs : VTs = q * (b - 1) * n1s * L ^ 2 / (2 * es))
    (eVlow : Vlow = 8 * b / (3 * (b - 1) * s) * VTs) :
    9 * es * ms * Vlow ^ 2 / (8 * b * L ^ 3) = 2 * b * J1 / s ^ 2 := by
  subst eVlow eVTs eJ1
  grind

/-- For b ≠ 1, the large-current form 2·J1/s² of the current density equals 9·es·ms·Vhigh²/(8L³), the trap-free Mott–Gurney expression at the voltage Vhigh. -/
theorem large_current_forms_obey_mott_gurney_law (L s b q es ms n1s J1 VTs Vhigh : ℝ) (hL : 0 < L) (hs : 0 < s) (hb : 0 < b) (hq : 0 < q)
    (hes : 0 < es) (hms : 0 < ms) (hn1s : 0 < n1s) (hne : 3 * (b - 1) * s ≠ 0)
    (eJ1 : J1 = q ^ 2 * ms * n1s ^ 2 * L / es)
    (eVTs : VTs = q * (b - 1) * n1s * L ^ 2 / (2 * es))
    (eVhigh : Vhigh = 8 / (3 * (b - 1) * s) * VTs) :
    9 * es * ms * Vhigh ^ 2 / (8 * L ^ 3) = 2 * J1 / s ^ 2 := by
  subst eVhigh eVTs eJ1
  grind

end SquareLawsAtTheTwoEnds
